import Mathlib

/-!
# Curvature of a die bonded to a substrate

A die of thickness h₁ is perfectly bonded to a substrate of thickness h₂. Both are linear elastic with the same elastic constants, each has a uniform in-plane free strain, slopes are small, and no outside load acts. The balances of force and moment then give the curvature κ = 6 Δε h₁h₂/(h₁ + h₂)³, where the mismatch strain Δε is the free strain of the substrate minus that of the die.

In the theorems, h2 is the substrate thickness h₂, and x and y are values of the thickness ratio h₁/h₂. The scaled curvature x/(1 + x)³ is κh₂/(6 Δε) at the ratio x, for nonzero Δε.
-/

open Real

namespace CurvatureOfADieBondedTo

/-- The derivative of the scaled curvature x/(1 + x)³ with respect to the thickness ratio x is (1 − 2x)/(1 + x)⁴. -/
theorem deriv_scaled_curvature_thickness_ratio (x : ℝ) (hx : 0 < x) :
    deriv (fun x ↦ x / (1 + x) ^ 3) x = (1 - 2 * x) / (1 + x) ^ 4 := by
  have hder : HasDerivAt (fun x ↦ x / (1 + x) ^ 3) _ x :=
    (hasDerivAt_id' _).fun_div (((hasDerivAt_id' _).const_add 1).fun_pow 3) (by positivity)
  rw [hder.deriv]
  field_simp
  ring

/-- For a die half as thick as its substrate, the curvature per unit mismatch strain is 8/(9h₂). -/
theorem curvature_per_mismatch_half_thickness_die (h2 : ℝ) (hh2 : 0 < h2) :
    6 * (h2 / 2) * h2 / (h2 / 2 + h2) ^ 3 = 8 / (9 * h2) := by
  field_simp
  ring

/-- For a die as thick as its substrate, the curvature per unit mismatch strain is 3/(2h), where h = 2h₂ is the total thickness. -/
theorem curvature_per_mismatch_equal_thickness (h2 : ℝ) (hh2 : 0 < h2) :
    6 * h2 * h2 / (h2 + h2) ^ 3 = 3 / (2 * (2 * h2)) := by
  field_simp
  ring

/-- The difference x(1 + y)³ − y(1 + x)³, which is zero when the thickness ratios x and y give the same curvature on a given substrate, is the product of x − y and 1 − 3xy − xy(x + y). -/
theorem equal_curvature_condition_factorization (x y : ℝ) (hx : 0 < x) (hy : 0 < y) :
    x * (1 + y) ^ 3 - y * (1 + x) ^ 3 = (x - y) * (1 - 3 * x * y - x * y * (x + y)) := by
  ring

end CurvatureOfADieBondedTo
